import Mathlib

/-!
# The Cooper pole of the particle–particle ladder: three algebraic identities

Spin-1/2 fermions at temperature T attract with constant strength V in the shell |ξ|<E_D, with energies ξ measured from the chemical potential and constant density of states N₀ per spin and volume. Keeping only particle–particle ladders with free propagators gives the T-matrix −V/(1−VΠ), where Π is the pair propagator. At zero pair momentum, Π(iy,T) = N₀∫4ξ·tanh(ξ/(2k_BT))/(4ξ²+y²)dξ over 0<ξ<E_D. At T=0 the T-matrix has poles at ±iy₀, with y₀ = 2E_D/√(exp(2/λ)−1) and λ=N₀V. One pair above a frozen Fermi sea has binding energy E_b = 2E_D/(exp(2/λ)−1). These expressions are taken as given.

In the theorems, v is V, p is a real value of Π, x is ξ, y is the imaginary part of the pair energy iy, g is the coupling λ, and w is the cutoff energy E_D.
-/

open Real

namespace TheCooperPoleOfTheParticle

/-- For positive V and Π with VΠ ≠ 1, the T-matrix 𝒯 = −V/(1 − VΠ) satisfies the ladder equation 𝒯 = −V + VΠ𝒯. -/
theorem t_matrix_satisfies_ladder_equation (v p : ℝ) (hv : 0 < v) (hp : 0 < p) (hne : 1 - v * p ≠ 0) :
    (-v) / (1 - v * p) = (-v) + v * p * ((-v) / (1 - v * p)) := by
  field_simp
  ring

/-- For positive ξ and y, the integrands of Π(0,T) and Π(iy,T), without their common factor N₀ tanh(ξ/(2k_BT)), differ by 1/ξ − 4ξ/(4ξ² + y²) = y²/(ξ(4ξ² + y²)). -/
theorem static_minus_imaginary_energy_pair_kernel (x y : ℝ) (hx : 0 < x) (hy : 0 < y) :
    1 / x - 4 * x / (4 * x ^ 2 + y ^ 2) = y ^ 2 / (x * (4 * x ^ 2 + y ^ 2)) := by
  field_simp
  ring

/-- For positive coupling λ and cutoff E_D, the expressions for the zero-temperature pole height y₀ and the one-pair binding energy E_b satisfy y₀² = 2E_D·E_b. -/
theorem pole_height_sq_eq_twice_cutoff_mul_binding_energy (g w : ℝ) (hg : 0 < g) (hw : 0 < w) (hne : √(exp (2 / g) - 1) ≠ 0)
    (hne1 : exp (2 / g) - 1 ≠ 0) :
    (2 * w / √(exp (2 / g) - 1)) ^ 2 = 2 * w * (2 * w / (exp (2 / g) - 1)) := by
  grind

end TheCooperPoleOfTheParticle
